import Mathlib

/-!
# Etching into a linear InGaAs–InAlAs grade: slowness, slab delay and growth exponent

An etch front enters a graded layer (InGaAs)₁₋ₓ(InAlAs)ₓ whose InAlAs mole fraction is x = g·z at depth z; g is the inverse grade thickness. The etch rate is r at x = 0 and r/(1 + b) at x = 1, with slowing parameter b > 0. The premises are that the components' removal times add, r and b are constant, and the rate depends only on the composition at the front.

The overetch time t starts at z = 0. The front reaches depth z at t = (z + b·g·z²/2)/r, so the penetration at time t is zt = (√(1 + 2·b·g·r·t) − 1)/(b·g).

A comparison model replaces the grade by uniform slabs of thickness d, each with the grade's composition at its mid-depth. There, m counts the cleared slabs and u is the depth etched into the current slab.
-/

open Real

namespace EtchingIntoALinearIngaasInalas

/-- The etch times per unit depth of the two components, 1/r and (1 + b)/r, weighted by the mole fractions 1 − x and x, add up to (1 + b·x)/r. -/
theorem slowness_linear_in_mole_fraction (b r x : ℝ) (hb : 0 < b) (hr : 0 < r) (hx : 0 < x) :
    (1 - x) / r + x * (1 + b) / r = (1 + b * x) / r := by
  ring

/-- The slab model's time to reach depth m·d + u, minus the continuous grade's time to reach the same depth, equals b·g·u·(d − u)/(2r), independent of m. -/
theorem slab_time_minus_grade_time (b g r d u m : ℝ) (hb : 0 < b) (hg : 0 < g) (hr : 0 < r) (hd : 0 < d) (hu : 0 < u) :
    (m * d + b * g * m ^ 2 * d ^ 2 / 2 + u + b * g * (m + 1 / 2) * d * u) / r - (m * d + u + b * g * (m * d + u) ^ 2 / 2) / r = b * g * u * (d - u) / (2 * r) := by
  ring

/-- For t > 0, the local growth exponent (t/zt)·d(zt)/dt of the penetration zt = (√(1 + 2·b·g·r·t) − 1)/(b·g) equals 1/2 + 1/(2(1 + b·g·zt)). -/
theorem local_growth_exponent_of_penetration (b g r t zt : ℝ) (hb : 0 < b) (hg : 0 < g) (hr : 0 < r) (ht : 0 < t) (hne : zt ≠ 0)
    (hne1 : 2 * (1 + b * g * zt) ≠ 0) (ezt : zt = (√(1 + 2 * b * g * r * t) - 1) / (b * g)) :
    t * deriv (fun t ↦ (√(1 + 2 * b * g * r * t) - 1) / (b * g)) t / zt = 1 / 2 + 1 / (2 * (1 + b * g * zt)) := by
  subst ezt
  have hder : HasDerivAt (fun t ↦ (√(1 + 2 * b * g * r * t) - 1) / (b * g)) _ t :=
    (((((hasDerivAt_id' _).const_mul (2 * b * g * r)).const_add 1).sqrt (by positivity)).sub_const 1).div_const (b * g)
  rw [hder.deriv]
  grind

end EtchingIntoALinearIngaasInalas
